import Mathlib

/-!
# Site occupation in thermal desorption: immobile and fast-diffusing molecules

Molecules desorb from surface sites of binding energy E with the first-order rate constant ν exp(−E/kT), where ν is a constant prefactor, k Boltzmann's constant and T the temperature. Two limits are considered.

Immobile molecules: all sites start full, T rises linearly at the rate β, and nothing readsorbs. The probability that a site is still occupied is approximately exp(−exp(−y)), with y = (E − E⁎)/kT, for E⁎ ≫ kT and |E − E⁎| ≪ E⁎. The energy E⁎ is defined by (E⁎/kT) exp(E⁎/kT) = νT/β.

Fast-diffusing molecules: they are in equilibrium among the sites, with at most one per site, no other interaction and equal internal partition functions. The occupation of a site is 1/(1 + exp(e − x)), where x = E/kT and e = ε/kT. Here ε is the binding energy at which sites are half occupied.
-/

open Real

namespace SiteOccupationInThermalDesorptionImmobile

/-- The derivative of the approximate survival probability exp(−exp(−y)) with respect to the reduced energy y is exp(−y − exp(−y)). -/
theorem deriv_gumbel_survival (y : ℝ) :
    deriv (fun y ↦ exp (-exp (-y))) y = exp ((-y) - exp (-y)) := by
  have hder : HasDerivAt (fun y ↦ exp (-exp (-y))) _ y :=
    (hasDerivAt_id' _).fun_neg.exp.fun_neg.exp
  rw [hder.deriv]
  simp only [Real.exp_add, Real.exp_sub, Real.exp_neg]
  field_simp

/-- The occupation of a site times its desorption factor exp(−x) equals the probability that the site is vacant times exp(−e), the desorption factor at the binding energy ε. -/
theorem occupation_mul_desorption_factor_eq_vacancy_mul_edge_factor (x e : ℝ) (hx : 0 < x) (he : 0 < e) :
    exp (-x) / (1 + exp (e - x)) = (1 - 1 / (1 + exp (e - x))) * exp (-e) := by
  simp only [Real.exp_add, Real.exp_sub, Real.exp_neg]
  field_simp
  ring

end SiteOccupationInThermalDesorptionImmobile
